import Mathlib

/-!
# Thomas–Fermi screening: density derivative and decay rate of the screened potential

A fixed positive point charge is screened by a zero-temperature electron gas with two spin states and gs equivalent valleys, each an isotropic parabolic band of mass mb. With hb the reduced Planck constant and en the largest kinetic energy, the uniform gas has density n₀ = gs·(2·mb·en)^(3/2)/(3π²·hb³). The electrons interact only through the mean electrostatic potential, and their response is assumed local and linear. The derivative of n₀ with respect to en, taken at the Fermi energy, then fixes the Thomas–Fermi screening wavenumber k: k² is this derivative times the squared elementary charge, divided by the host's absolute permittivity. At distance r from the charge, the screened potential is a constant multiple of exp(−k·r)/r. All variables are positive.
-/

open Real

namespace ThomasFermiScreeningDensityDerivativeAnd

/-- The derivative of the uniform-gas density n₀ with respect to the largest kinetic energy en equals 3·n₀/(2·en). -/
theorem density_deriv_eq_three_halves_density_div_energy (gs mb hb en : ℝ) (hgs : 0 < gs) (hmb : 0 < mb) (hhb : 0 < hb) (hen : 0 < en) :
    deriv (fun en ↦ gs * (√(2 * mb * en)) ^ 3 / (3 * π ^ 2 * hb ^ 3)) en = 3 * gs * (√(2 * mb * en)) ^ 3 / (3 * π ^ 2 * hb ^ 3) / (2 * en) := by
  have hder : HasDerivAt (fun en ↦ gs * (√(2 * mb * en)) ^ 3 / (3 * π ^ 2 * hb ^ 3)) _ en :=
    (((((hasDerivAt_id' _).const_mul (2 * mb)).sqrt (by positivity)).fun_pow 3).const_mul gs).div_const (3 * π ^ 2 * hb ^ 3)
  rw [hder.deriv]
  grind

/-- For the screened potential profile φ(r) = exp(−k·r)/r, the relative rate of decrease with distance, −φ′(r)/φ(r), equals k + 1/r at every r > 0. -/
theorem screened_potential_neg_log_deriv_eq_wavenumber_add_inv_radius (k r : ℝ) (hk : 0 < k) (hr : 0 < r) :
    (-deriv (fun r ↦ exp ((-k) * r) / r) r) / (exp ((-k) * r) / r) = k + 1 / r := by
  have hder : HasDerivAt (fun r ↦ exp ((-k) * r) / r) _ r :=
    ((hasDerivAt_id' _).const_mul (-k)).exp.fun_div (hasDerivAt_id' _) (by positivity)
  rw [hder.deriv]
  field_simp
  ring

end ThomasFermiScreeningDensityDerivativeAnd
